import Mathlib

/-!
# Wrinkling of a compressed film on a viscous layer

A compressed elastic film at height z = 0 lies on an incompressible Newtonian liquid and wrinkles with small slope and wavenumber k. Inertia, gravity and surface tension are neglected. Fs is the compressive force per width, Ds the bending stiffness per width and et the viscosity. On a deep liquid the wrinkle grows at the rate (Fs·k − Ds·k³)/(2·et).

For a layer of thickness H on a rigid no-slip base, set q = kH and xi = k(z + H), so the film is at xi = q. A bonded film that is stiff against stretching has zero horizontal velocity, so by continuity the z-derivative of the vertical velocity must vanish there. The vertical velocity amplitude, divided by its value at the film, is

[(sinh q + q cosh q)(sinh xi − xi cosh xi) + q sinh q · xi sinh xi]/(sinh² q − q²).
-/

open Real

namespace WrinklingOfACompressedFilmOn

/-- For positive Fs, Ds and et, the deep-liquid growth rate at the wavenumber k₀ = √(Fs/(3·Ds)) equals Fs·k₀/(3·et). -/
theorem deep_growth_rate_at_k0 (Fs Ds et : ℝ) (hFs : 0 < Fs) (hDs : 0 < Ds) (het : 0 < et) :
    (Fs * √(Fs / (3 * Ds)) - Ds * (√(Fs / (3 * Ds))) ^ 3) / (2 * et) = Fs * √(Fs / (3 * Ds)) / (3 * et) := by
  grind

/-- For q > 0 and sinh² q − q² ≠ 0, the normalised vertical velocity profile under a bonded film has zero derivative with respect to xi at the film, xi = q. This is written as 1 plus the derivative being equal to 1. -/
theorem bonded_velocity_profile_has_zero_slope_at_film (q : ℝ) (hq : 0 < q) (hne : (sinh q) ^ 2 - q ^ 2 ≠ 0) :
    1 + deriv (fun xi ↦ ((sinh q + q * cosh q) * (sinh xi - xi * cosh xi) + q * sinh q * (xi * sinh xi)) / ((sinh q) ^ 2 - q ^ 2)) q = 1 := by
  have hder : HasDerivAt (fun xi ↦ ((sinh q + q * cosh q) * (sinh xi - xi * cosh xi) + q * sinh q * (xi * sinh xi)) / ((sinh q) ^ 2 - q ^ 2)) _ q :=
    ((((hasDerivAt_id' _).sinh.fun_sub ((hasDerivAt_id' _).fun_mul (hasDerivAt_id' _).cosh)).const_mul (sinh q + q * cosh q)).fun_add (((hasDerivAt_id' _).fun_mul (hasDerivAt_id' _).sinh).const_mul (q * sinh q))).div_const ((sinh q) ^ 2 - q ^ 2)
  rw [hder.deriv]
  ring

end WrinklingOfACompressedFilmOn
